import Mathlib

/-!
# Electron velocity and magnetic field in a plasma skin layer

A plasma fills the half-space x > 0. A transverse electric field along y oscillates in it with angular frequency w and varies only with the depth x; t is the time. Electrons of charge −e and mass m respond to first order in the field, so the magnetic force is left out of their equation of motion, and they lose momentum at the constant collision frequency g. Their velocity along y, divided by e/m times the local electric field amplitude, is vy; for it, t is counted from a maximum of the local field. In the layer the electric field, divided by its amplitude at x = 0, is taken as exp(−a·x)·cos(b·x − w·t), where a is the attenuation constant (1/a is the skin depth) and b the phase constant. The magnetic field along z is divided by the same electric amplitude.
-/

open Real

namespace ElectronVelocityAndMagneticFieldIn

/-- The oscillating velocity vy satisfies the first-order equation of motion of an electron with friction: its time derivative plus g·vy equals −cos(w·t), the scaled electric force per mass. -/
theorem electron_velocity_solves_equation_of_motion_with_friction (t w g vy : ℝ) (hw : 0 < w) (hg : 0 < g)
    (evy : vy = (-(g * cos (w * t) + w * sin (w * t))) / (g ^ 2 + w ^ 2)) :
    deriv (fun t ↦ (-(g * cos (w * t) + w * sin (w * t))) / (g ^ 2 + w ^ 2)) t + g * vy = -cos (w * t) := by
  subst evy
  have hder : HasDerivAt (fun t ↦ (-(g * cos (w * t) + w * sin (w * t))) / (g ^ 2 + w ^ 2)) _ t :=
    ((((hasDerivAt_id' _).const_mul w).cos.const_mul g).fun_add (((hasDerivAt_id' _).const_mul w).sin.const_mul w)).fun_neg.div_const (g ^ 2 + w ^ 2)
  rw [hder.deriv]
  field_simp
  ring

/-- For the damped wave in the layer, the stated magnetic field satisfies Faraday's law: its time derivative is minus the derivative of the electric field with respect to depth. -/
theorem skin_layer_fields_satisfy_faraday_law (x t w a b : ℝ) (hw : 0 < w) (ha : 0 < a) (hb : 0 < b) :
    deriv (fun t ↦ exp ((-a) * x) * (b * cos (b * x - w * t) - a * sin (b * x - w * t)) / w) t = -deriv (fun x ↦ exp ((-a) * x) * cos (b * x - w * t)) x := by
  have hder1 : HasDerivAt (fun t ↦ exp ((-a) * x) * (b * cos (b * x - w * t) - a * sin (b * x - w * t)) / w) _ t :=
    ((((((hasDerivAt_id' _).const_mul w).const_sub (b * x)).cos.const_mul b).fun_sub ((((hasDerivAt_id' _).const_mul w).const_sub (b * x)).sin.const_mul a)).const_mul (exp ((-a) * x))).div_const w
  have hder2 : HasDerivAt (fun x ↦ exp ((-a) * x) * cos (b * x - w * t)) _ x :=
    ((hasDerivAt_id' _).const_mul (-a)).exp.fun_mul (((hasDerivAt_id' _).const_mul b).sub_const (w * t)).cos
  rw [hder1.deriv, hder2.deriv]
  field_simp
  ring

end ElectronVelocityAndMagneticFieldIn
